import Mathlib

/-!
# Dishing of polished metal lines under a Gaussian spread of overpolish times

Metal lines (area fraction xrho) in a dielectric are polished at mean pressure xP by a pad of independent springs (stiffness xk). Dishing xD is the metal's recess depth; xpm, xpd are the pressures on metal and dielectric. Removal rates are proportional to pressure, with respective blanket rates xRm, xRd at xP, times a local factor xg; xrate is the dishing's time derivative. With xB = (1−xrho)·xRm + xrho·xRd, both xtau0 and xtau denote the time constant xP/(xk·xB); xdss is the steady-state dishing. Overburden of thickness xh clears, undished, at time xh/(xg·xRm); xsol is a cleared site's dishing at total polish time xT. The overpolish time xt = xg·xT − xh/xRm is Gaussian over sites, with mean xm and standard deviation xs. The short formula xdss·(1−xA), with xA = exp(−xm/xtau + xs²/(2·xtau²)), approximates mean dishing by extending the curve xdss·(1−exp(−xt/xtau)) to uncleared sites (xt<0).
-/

open Real

namespace DishingOfPolishedMetalLinesUnder

/-- The pressure xP + xrho·xk·xD on the dielectric exceeds the pressure xP − (1−xrho)·xk·xD on the metal by the pad stiffness times the dishing. -/
theorem pressure_difference_eq_stiffness_mul_dishing (xP xk xD xrho xpd xpm : ℝ) (hxP : 0 < xP) (hxk : 0 < xk) (hxD : 0 < xD)
    (hxrho : 0 < xrho) (expd : xpd = xP + xrho * xk * xD)
    (expm : xpm = xP - (1 - xrho) * xk * xD) :
    xpd - xpm = xk * xD := by
  subst expm expd
  ring

/-- The pressures xP − (1−xrho)·xk·xD on the metal and xP + xrho·xk·xD on the dielectric, weighted by their area fractions, average to the applied pressure. -/
theorem pressures_satisfy_load_balance (xP xk xD xrho xpd xpm : ℝ) (hxP : 0 < xP) (hxk : 0 < xk) (hxD : 0 < xD)
    (hxrho : 0 < xrho) (expd : xpd = xP + xrho * xk * xD)
    (expm : xpm = xP - (1 - xrho) * xk * xD) :
    xrho * xpm + (1 - xrho) * xpd = xP := by
  subst expm expd
  ring

/-- The metal removal rate minus the dielectric removal rate equals xg·(xdss − xD)/xtau0, where the steady-state dishing is xdss = (xRm − xRd)·xtau0. -/
theorem dishing_rate_in_relaxation_form (xP xk xRm xRd xg xD xrho xB xtau0 xdss xpd xpm xrate : ℝ) (hxP : 0 < xP) (hxk : 0 < xk)
    (hxRm : 0 < xRm) (hxRd : 0 < xRd) (hxg : 0 < xg) (hxD : 0 < xD) (hxrho : 0 < xrho)
    (hne : xk * xB ≠ 0) (hne1 : xtau0 ≠ 0) (exB : xB = (1 - xrho) * xRm + xrho * xRd)
    (extau0 : xtau0 = xP / (xk * xB)) (exdss : xdss = (xRm - xRd) * xtau0)
    (expd : xpd = xP + xrho * xk * xD) (expm : xpm = xP - (1 - xrho) * xk * xD)
    (exrate : xrate = xg * (xRm * xpm - xRd * xpd) / xP) :
    xrate = xg * (xdss - xD) / xtau0 := by
  subst exrate expm expd exdss extau0 exB
  grind

/-- At the steady-state dishing, the pressure on the metal equals xP·xRd/xB. -/
theorem metal_pressure_at_steady_state_dishing (xP xk xRm xRd xrho xB xtau0 xdss : ℝ) (hxP : 0 < xP) (hxk : 0 < xk) (hxRm : 0 < xRm)
    (hxRd : 0 < xRd) (hxrho : 0 < xrho) (hne : xk * xB ≠ 0) (hne1 : xB ≠ 0)
    (exB : xB = (1 - xrho) * xRm + xrho * xRd) (extau0 : xtau0 = xP / (xk * xB))
    (exdss : xdss = (xRm - xRd) * xtau0) :
    xP - (1 - xrho) * xk * xdss = xP * xRd / xB := by
  subst exdss extau0 exB
  field_simp
  ring

/-- The time elapsed since clearing, multiplied by the local rate factor, equals the overpolish time xg·xT − xh/xRm. -/
theorem scaled_time_since_clearing_eq_overpolish_time (xRm xg xh xT : ℝ) (hxRm : 0 < xRm) (hxg : 0 < xg) (hxh : 0 < xh) (hxT : 0 < xT) :
    xg * (xT - xh / (xg * xRm)) = xg * xT - xh / xRm := by
  field_simp

/-- The derivative of xdss·(1 − exp(−(xg·xT − xh/xRm)/xtau0)) with respect to the polish time xT equals the metal removal rate minus the dielectric removal rate, both taken at that dishing. -/
theorem exponential_dishing_satisfies_rate_equation (xP xk xRm xRd xg xh xT xrho xB xtau0 xdss xsol : ℝ) (hxP : 0 < xP) (hxk : 0 < xk)
    (hxRm : 0 < xRm) (hxRd : 0 < xRd) (hxg : 0 < xg) (hxh : 0 < xh) (hxT : 0 < xT)
    (hxrho : 0 < xrho) (hne : xk * xB ≠ 0) (hne1 : xtau0 ≠ 0)
    (hne2 : xk * ((1 - xrho) * xRm + xrho * xRd) ≠ 0)
    (hne3 : xP / (xk * ((1 - xrho) * xRm + xrho * xRd)) ≠ 0)
    (exB : xB = (1 - xrho) * xRm + xrho * xRd) (extau0 : xtau0 = xP / (xk * xB))
    (exdss : xdss = (xRm - xRd) * xtau0)
    (exsol : xsol = xdss * (1 - exp ((-(xg * xT - xh / xRm)) / xtau0))) :
    deriv (fun xT ↦ (xRm - xRd) * (xP / (xk * ((1 - xrho) * xRm + xrho * xRd))) * (1 - exp ((-(xg * xT - xh / xRm)) / (xP / (xk * ((1 - xrho) * xRm + xrho * xRd)))))) xT = xg * (xRm * (xP - (1 - xrho) * xk * xsol) - xRd * (xP + xrho * xk * xsol)) / xP := by
  subst exsol exdss extau0 exB
  have hder : HasDerivAt (fun xT ↦ (xRm - xRd) * (xP / (xk * ((1 - xrho) * xRm + xrho * xRd))) * (1 - exp ((-(xg * xT - xh / xRm)) / (xP / (xk * ((1 - xrho) * xRm + xrho * xRd)))))) _ xT :=
    (((((hasDerivAt_id' _).const_mul xg).sub_const (xh / xRm)).fun_neg.div_const (xP / (xk * ((1 - xrho) * xRm + xrho * xRd)))).exp.const_sub 1).const_mul ((xRm - xRd) * (xP / (xk * ((1 - xrho) * xRm + xrho * xRd))))
  rw [hder.deriv]
  grind

/-- The exponent −xt/xtau plus the exponent of the Gaussian of overpolish times equals the exponent of a Gaussian of the same width centred at xm − xs²/xtau, plus the constant −xm/xtau + xs²/(2·xtau²). -/
theorem complete_square_in_gaussian_exponent (xm xs xtau xt : ℝ) (hxm : 0 < xm) (hxs : 0 < xs) (hxtau : 0 < xtau) :
    (-xt) / xtau - (xt - xm) ^ 2 / (2 * xs ^ 2) = (-(xt - xm + xs ^ 2 / xtau) ^ 2) / (2 * xs ^ 2) - xm / xtau + xs ^ 2 / (2 * xtau ^ 2) := by
  field_simp
  ring

/-- In units of the steady-state dishing, the dishing at the mean overpolish time minus the short formula equals exp(−xm/xtau)·(exp(xs²/(2·xtau²)) − 1). -/
theorem dishing_at_mean_time_minus_short_formula (xm xs xtau xA : ℝ) (hxm : 0 < xm) (hxs : 0 < xs) (hxtau : 0 < xtau)
    (exA : xA = exp ((-xm) / xtau + xs ^ 2 / (2 * xtau ^ 2))) :
    1 - exp ((-xm) / xtau) - (1 - xA) = exp ((-xm) / xtau) * (exp (xs ^ 2 / (2 * xtau ^ 2)) - 1) := by
  subst exA
  simp only [Real.exp_add, Real.exp_sub, Real.exp_neg]
  field_simp
  ring

/-- In units of the steady-state dishing, the short formula equals the exponential curve 1 − exp(−xt/xtau) evaluated at the reduced overpolish time xt = xm − xs²/(2·xtau). -/
theorem short_formula_eq_exponential_curve_at_reduced_time (xm xs xtau xA : ℝ) (hxm : 0 < xm) (hxs : 0 < xs) (hxtau : 0 < xtau)
    (exA : xA = exp ((-xm) / xtau + xs ^ 2 / (2 * xtau ^ 2))) :
    1 - xA = 1 - exp ((-(xm - xs ^ 2 / (2 * xtau))) / xtau) := by
  subst exA
  ring

end DishingOfPolishedMetalLinesUnder
